import Mathlib

/-!
# Cycle purging with wall adsorption: water in a hydrogen chloride line

A hydrogen chloride line is purged of trace water by cycles: fill with dry nitrogen, hold closed, vent. The gas is ideal, isothermal and well mixed. Water is in the gas or reversibly adsorbed on the wall; none enters. Hs is the equilibrium ratio of wall water to gas water, reached during the hold; rs is the vent's final pressure divided by its initial pressure. With the wall inventory frozen during the vent, fs = (Hs+rs)/(Hs+1) is the fraction of water left after one cycle.

Kinetically, each molecule independently adsorbs at constant rate a and desorbs at constant rate b, so a/b corresponds to Hs. With the valve closed, its probability of being in the gas is p0 initially, pt at time t, and pinf = b/(a+b) at equilibrium.
-/

open Real

namespace CyclePurgingWithWallAdsorptionWater

/-- The wall's share of the water, Hs/(1 + Hs), and the share still in the gas after the vent, rs/(1 + Hs), add up to fs. -/
theorem wall_share_plus_unvented_gas_share_eq_fraction_left (Hs rs fs : ℝ) (hHs : 0 < Hs) (hrs : 0 < rs) (efs : fs = (Hs + rs) / (Hs + 1)) :
    Hs / (1 + Hs) + rs / (1 + Hs) = fs := by
  subst efs
  ring

/-- The fraction of the water removed in one cycle, 1 − fs, equals (1 − rs)/(1 + Hs). -/
theorem fraction_removed_per_cycle (Hs rs fs : ℝ) (hHs : 0 < Hs) (hrs : 0 < rs) (efs : fs = (Hs + rs) / (Hs + 1)) :
    1 - fs = (1 - rs) / (1 + Hs) := by
  subst efs
  field_simp
  ring

/-- The difference fs − rs, which is the recovery of the gas water in the following hold relative to its amount before the vent, equals Hs(1 − rs)/(1 + Hs). -/
theorem gas_water_recovery_during_hold (Hs rs fs : ℝ) (hHs : 0 < Hs) (hrs : 0 < rs) (efs : fs = (Hs + rs) / (Hs + 1)) :
    fs - rs = Hs * (1 - rs) / (1 + Hs) := by
  subst efs
  field_simp
  ring

/-- For positive p0 and t, the exponential relaxation pt = pinf + (p0 − pinf)·exp(−(a + b)t) satisfies the closed-valve rate equation: its derivative with respect to t is −a·pt + b(1 − pt). -/
theorem gas_probability_satisfies_rate_equation (a b t p0 pinf pt : ℝ) (ha : 0 < a) (hb : 0 < b) (ht : 0 < t) (hp0 : 0 < p0)
    (epinf : pinf = b / (a + b)) (ept : pt = pinf + (p0 - pinf) * exp ((-(a + b)) * t)) :
    deriv (fun t ↦ b / (a + b) + (p0 - b / (a + b)) * exp ((-(a + b)) * t)) t = (-a) * pt + b * (1 - pt) := by
  subst ept epinf
  have hder : HasDerivAt (fun t ↦ b / (a + b) + (p0 - b / (a + b)) * exp ((-(a + b)) * t)) _ t :=
    (((hasDerivAt_id' _).const_mul (-(a + b))).exp.const_mul (p0 - b / (a + b))).const_add (b / (a + b))
  rw [hder.deriv]
  field_simp
  ring

/-- At time zero, the exponential relaxation formula for the probability of being in the gas gives p0. -/
theorem gas_probability_takes_initial_value (a b p0 : ℝ) (ha : 0 < a) (hb : 0 < b) (hp0 : 0 < p0) :
    b / (a + b) + (p0 - b / (a + b)) * exp ((-(a + b)) * 0) = p0 := by
  norm_num

/-- The equilibrium probability of being in the gas equals 1/(1 + a/b), where a/b is the ratio of the adsorption rate to the desorption rate. -/
theorem equilibrium_gas_probability_from_rate_ratio (a b pinf : ℝ) (ha : 0 < a) (hb : 0 < b) (epinf : pinf = b / (a + b)) :
    pinf = 1 / (1 + a / b) := by
  subst epinf
  field_simp
  ring

/-- A molecule's mean rate of jumps between gas and wall at equilibrium, a·pinf + b(1 − pinf), equals 2a/(1 + a/b). -/
theorem mean_jump_rate_at_equilibrium (a b pinf : ℝ) (ha : 0 < a) (hb : 0 < b) (epinf : pinf = b / (a + b)) :
    a * pinf + b * (1 - pinf) = 2 * a / (1 + a / b) := by
  subst epinf
  field_simp
  ring

end CyclePurgingWithWallAdsorptionWater
